import Mathlib

/-!
# Hydrogen and chlorine on silicon: coverages and the half-filling pressure

A silicon surface is modelled as equivalent, non-interacting sites, each empty (*) or holding one H or Cl atom. It is in equilibrium with an ideal gas of H₂ and HCl through adsorption, H₂ + 2* ⇌ 2H*, and exchange, H* + HCl ⇌ Cl* + H₂.

Here k is the exchange equilibrium constant, r = p_HCl/p_H₂ is the partial pressure ratio, and u = kr. Empty, H and Cl sites have statistical weights 1, a and au, where a = √(p_H₂/P_H) and P_H is the pressure at which pure H₂ fills half the sites. Thus u is the Cl-to-H coverage ratio; chlorine's share of the filled sites is u/(1+u) and hydrogen's is 1/(1+u). Half the sites are filled at the total pressure P_c = P_H(1+r)/(1+kr)². All variables are positive.
-/

open Real

namespace HydrogenAndChlorineOnSiliconCoverages

/-- The chlorine coverage au/(1 + a + au) equals chlorine's share u/(1 + u) of the filled sites times the filled fraction z/(1 + z), where z = a(1 + u). -/
theorem chlorine_coverage_eq_share_mul_filled_fraction (a u : ℝ) (ha : 0 < a) (hu : 0 < u) :
    a * u / (1 + a + a * u) = u / (1 + u) * (a * (1 + u) / (1 + a * (1 + u))) := by
  field_simp
  ring

/-- Approximating chlorine's share u/(1 + u) of the filled sites by u overestimates it by a relative amount of exactly u. -/
theorem relative_error_of_chlorine_share_approximation (u : ℝ) (hu : 0 < u) :
    (u - u / (1 + u)) / (u / (1 + u)) = u := by
  field_simp
  ring

/-- Approximating hydrogen's share 1/(1 + u) of the filled sites by 1/u overestimates it by a relative amount of exactly 1/u. -/
theorem relative_error_of_hydrogen_share_approximation (u : ℝ) (hu : 0 < u) :
    (1 / u - 1 / (1 + u)) / (1 / (1 + u)) = 1 / u := by
  field_simp
  ring

/-- At fixed k, the derivative of ln(P_c/P_H) with respect to the partial pressure ratio r is (1 − 2k − kr)/[(1 + r)(1 + kr)]. -/
theorem deriv_log_half_filling_pressure_wrt_gas_ratio (r k : ℝ) (hr : 0 < r) (hk : 0 < k) :
    deriv (fun r ↦ log ((1 + r) / (1 + k * r) ^ 2)) r = (1 - 2 * k - k * r) / ((1 + r) * (1 + k * r)) := by
  have hder : HasDerivAt (fun r ↦ log ((1 + r) / (1 + k * r) ^ 2)) _ r :=
    (((hasDerivAt_id' _).const_add 1).fun_div ((((hasDerivAt_id' _).const_mul k).const_add 1).fun_pow 2) (by positivity)).log (by positivity)
  rw [hder.deriv]
  field_simp
  ring

/-- The relative half-filling pressure P_c/P_H, multiplied by the square of the coverage ratio kr, equals (1 + r)/(1 + 1/(kr))². -/
theorem scaled_half_filling_pressure_in_inverse_coverage_ratio (r k : ℝ) (hr : 0 < r) (hk : 0 < k) :
    (k * r) ^ 2 * (1 + r) / (1 + k * r) ^ 2 = (1 + r) / (1 + 1 / (k * r)) ^ 2 := by
  field_simp
  ring

end HydrogenAndChlorineOnSiliconCoverages
